import Mathlib

/-!
# Water recovery of a reverse-osmosis module at constant pressure

A steady feed flow Q₀ passes along a reverse-osmosis membrane with uniform water permeability A and uniform pressure difference Δp. Density is constant, salt is fully rejected, osmotic pressure π is proportional to concentration, and there is no axial mixing or concentration polarisation. The water flux is A(Δp − π).

In the theorems, y = 1 − Q/Q₀ is the local recovery, with Q the flow left in the feed channel. The symbol b = π₀/Δp is the inlet osmotic pressure divided by the applied pressure difference, physically between 0 and 1, and log is the natural logarithm.

The salt balance gives π = π₀/(1 − y). With s the membrane area passed and n = AΔp·s/Q₀ the scaled area, the water balance becomes dy/dn = 1 − b/(1 − y), with y(0) = 0. Separating variables gives n = F(y), where F(y) = y + b·log((1 − b)/(1 − b − y)).
-/

open Real

namespace WaterRecoveryOfAReverseOsmosis

/-- The scaled water flux 1 − b/(1 − y), which is the right side of the equation for dy/dn, equals (1 − b − y)/(1 − y) for positive b and y with y ≠ 1. -/
theorem scaled_flux_as_single_fraction (y b : ℝ) (hy : 0 < y) (hb : 0 < b) (hne : 1 - y ≠ 0) :
    1 - b / (1 - y) = (1 - b - y) / (1 - y) := by
  field_simp
  ring

/-- The scaled membrane area F(y) is zero at recovery y = 0, for positive b ≠ 1. -/
theorem scaled_area_vanishes_at_zero_recovery (b : ℝ) (hb : 0 < b) (hne : 1 - b - 0 ≠ 0) :
    0 + b * log ((1 - b) / (1 - b - 0)) = 0 := by
  norm_num

/-- The derivative dF/dy of the scaled area with respect to recovery, minus its inlet value 1/(1 − b), equals b·y/((1 − b)(1 − b − y)). This holds for positive b and y with b ≠ 1 and y ≠ 1 − b. -/
theorem scaled_area_slope_minus_inlet_slope (y b : ℝ) (hy : 0 < y) (hb : 0 < b) (hne : 1 - b - y ≠ 0) (hne1 : 1 - b ≠ 0)
    (hne2 : (1 - b) * (1 - b - y) ≠ 0) :
    deriv (fun y ↦ y + b * log ((1 - b) / (1 - b - y))) y - 1 / (1 - b) = b * y / ((1 - b) * (1 - b - y)) := by
  have hder : HasDerivAt (fun y ↦ y + b * log ((1 - b) / (1 - b - y))) _ y :=
    (hasDerivAt_id' _).fun_add ((((hasDerivAt_const _ (1 - b)).fun_div ((hasDerivAt_id' _).const_sub (1 - b)) hne).log (by positivity)).const_mul b)
  rw [hder.deriv]
  field_simp
  ring

end WaterRecoveryOfAReverseOsmosis
